import Mathlib

/-!
# Brillouin–Wigner terms at zero energy for non-interacting H₂ molecules

Consider n identical, non-interacting H₂ molecules with clamped nuclei in a minimal basis. Each is described by two determinants: the reference, with both electrons in the even orbital g, and an excited one, with both in the odd orbital u. The excited determinant lies 2d above the reference, so d is half the gap, and k = (gu|gu) is the Hamiltonian element between them. The numbers d, k and n are positive, with n treated as real.

In Brillouin–Wigner perturbation theory with the Epstein–Nesbet partition (the unperturbed Hamiltonian is the diagonal part), the correlation energy is expanded in terms that depend on the energy y itself, measured from the reference energy of the assembly. The second- and fourth-order terms, taken as given here, are T₂(y) = nk²/(y − 2d) and T₄(y) = 2n(n − 1)k⁴/((y − 2d)²(y − 4d)).
-/

open Real

namespace BrillouinWignerTermsAtZeroEnergy

/-- The derivative of the second-order term T₂(y) = nk²/(y − 2d) with respect to the energy y, at y = 0, is −nk²/(4d²). -/
theorem second_order_term_slope_at_zero_energy (d k n : ℝ) (hd : 0 < d) (hk : 0 < k) (hn : 0 < n) (hne : 0 - 2 * d ≠ 0) :
    deriv (fun y ↦ n * k ^ 2 / (y - 2 * d)) 0 = (-n) * k ^ 2 / (4 * d ^ 2) := by
  have hder : HasDerivAt (fun y ↦ n * k ^ 2 / (y - 2 * d)) _ 0 :=
    (hasDerivAt_const _ (n * k ^ 2)).fun_div ((hasDerivAt_id' _).sub_const (2 * d)) (by positivity)
  rw [hder.deriv]
  ring

/-- At energy y = 0, the fourth-order term T₄ equals −n(n − 1)k⁴/(8d³). -/
theorem fourth_order_term_at_zero_energy (d k n : ℝ) (hd : 0 < d) (hk : 0 < k) (hn : 0 < n)
    (hne : (0 - 2 * d) ^ 2 * (0 - 4 * d) ≠ 0) :
    2 * n * (n - 1) * k ^ 4 / ((0 - 2 * d) ^ 2 * (0 - 4 * d)) = (-n) * (n - 1) * k ^ 4 / (8 * d ^ 3) := by
  ring

end BrillouinWignerTermsAtZeroEnergy
